import Mathlib

/-!
# Selectivity of area-selective deposition and the thickness ratio

A deposition process coats a growth area and, to some extent, a neighbouring non-growth area. Both deposits are taken to have the same composition and density. After the same number of deposition cycles, x is the mean thickness of the deposit on the growth area and y that on the non-growth area, where mean thickness is deposit volume divided by substrate area. Both are positive here. The selectivity is defined as S = (x − y)/(x + y). The symbol k stands for the thickness ratio y/x, non-growth area to growth area, in terms of which S = (1 − k)/(1 + k).
-/

open Real

namespace SelectivityOfAreaSelectiveDepositionAnd

/-- At fixed mean thickness x on the growth area, the derivative of the selectivity (x − y)/(x + y) with respect to the mean thickness y on the non-growth area is −2x/(x + y)². -/
theorem deriv_selectivity_wrt_nongrowth_thickness (x y : ℝ) (hx : 0 < x) (hy : 0 < y) :
    deriv (fun y ↦ (x - y) / (x + y)) y = (-2) * x / (x + y) ^ 2 := by
  have hder : HasDerivAt (fun y ↦ (x - y) / (x + y)) _ y :=
    ((hasDerivAt_id' _).const_sub x).fun_div ((hasDerivAt_id' _).const_add x) (by positivity)
  rw [hder.deriv]
  ring

/-- For the selectivity S = (1 − k)/(1 + k), the expression (1 − S)/(1 + S) gives back the thickness ratio k. -/
theorem thickness_ratio_from_selectivity (k : ℝ) (hk : 0 < k) (hne : 1 + (1 - k) / (1 + k) ≠ 0) :
    (1 - (1 - k) / (1 + k)) / (1 + (1 - k) / (1 + k)) = k := by
  field_simp
  ring

end SelectivityOfAreaSelectiveDepositionAnd
